import Mathlib

/-!
# Steady electron flux along a mesh edge

Electrons drift and diffuse along a mesh edge of length h from node i to node j, in a steady state without generation or recombination. The diffusion coefficient D is constant, the mobility follows the Einstein relation, and the electric potential φ varies linearly along the edge. The symbol x is the distance from node i divided by h, and d > 0 is the increase of qφ/(kT) from node i to node j, with q the elementary charge, k the Boltzmann constant and T the temperature. The electron densities at nodes i and j are ni and nj, and nx is the density at x, given by the profile nx = (ni·exp(d) − nj + (nj − ni)·exp(d·x))/(exp(d) − 1). The particle flux density, counted positive from i to j, is D/h times (d·nx − dnx/dx).
-/

open Real

namespace SteadyElectronFluxAlongAMesh

/-- At x = 1, the density profile takes the value nj, the electron density at node j. -/
theorem density_profile_at_node_j (d ni nj : ℝ) (hd : 0 < d) (hni : 0 < ni) (hnj : 0 < nj) (hne : exp d - 1 ≠ 0) :
    (ni * exp d - nj + (nj - ni) * exp (d * 1)) / (exp d - 1) = nj := by
  field_simp
  ring

/-- For the given density profile, the electron flux density in units of D/h, d·nx minus the derivative of the density with respect to x, equals the Scharfetter–Gummel expression d·(ni·exp(d) − nj)/(exp(d) − 1). -/
theorem scharfetter_gummel_flux_from_density_profile (x d ni nj nx : ℝ) (hx : 0 < x) (hd : 0 < d) (hni : 0 < ni) (hnj : 0 < nj)
    (hne : exp d - 1 ≠ 0)
    (enx : nx = (ni * exp d - nj + (nj - ni) * exp (d * x)) / (exp d - 1)) :
    d * nx - deriv (fun x ↦ (ni * exp d - nj + (nj - ni) * exp (d * x)) / (exp d - 1)) x = d * (ni * exp d - nj) / (exp d - 1) := by
  subst enx
  have hder : HasDerivAt (fun x ↦ (ni * exp d - nj + (nj - ni) * exp (d * x)) / (exp d - 1)) _ x :=
    ((((hasDerivAt_id' _).const_mul d).exp.const_mul (nj - ni)).const_add (ni * exp d - nj)).div_const (exp d - 1)
  rw [hder.deriv]
  ring

end SteadyElectronFluxAlongAMesh
